import Mathlib

/-!
# Dark deprotection and the upper bake temperature of a chemically amplified resist

During a bake at constant absolute temperature x, a resist loses protecting groups along two independent first-order paths: thermal, with rate constant A₀·exp(−E₀/(Rg·x)), and acid-catalysed, with A_c·y·exp(−E_c/(Rg·x)). Here Rg is the gas constant, E₀ > E_c > 0 are molar activation energies, and y is the number of acid molecules per volume, uniform and constant in the exposed region and zero in the dark region.

An exponent is −ln of the protected fraction. The bake stops when the exposed exponent reaches Ls; the dark exponent is then Dx. The abbreviations are q = A_c·y/A₀, th = (E₀ − E_c)/Rg and dE = E₀ − E_c.

If the dark exponent may be at most ε < Ls, then Bq = (A₀/A_c)·(Ls/ε − 1), and Ty is the highest permitted bake temperature when ln(Bq/y) > 0.
-/

open Real

namespace DarkDeprotectionAndTheUpperBake

/-- At a fixed exposed exponent Ls, the derivative of the dark exponent with respect to the bake temperature x is (th/x²)·Dx·(1 − Dx/Ls). -/
theorem deriv_dark_exponent_wrt_temperature (q th x Ls Dx : ℝ) (hq : 0 < q) (hth : 0 < th) (hx : 0 < x) (hLs : 0 < Ls)
    (eDx : Dx = Ls / (1 + q * exp (th / x))) :
    deriv (fun x ↦ Ls / (1 + q * exp (th / x))) x = th / x ^ 2 * Dx * (1 - Dx / Ls) := by
  subst eDx
  have hder : HasDerivAt (fun x ↦ Ls / (1 + q * exp (th / x))) _ x :=
    (hasDerivAt_const _ Ls).fun_div ((((hasDerivAt_const _ th).fun_div (hasDerivAt_id' _) (by positivity)).exp.const_mul q).const_add 1) (by positivity)
  rw [hder.deriv]
  field_simp
  ring

/-- The acid concentration y times the derivative of the temperature bound with respect to y, which is the derivative with respect to ln y, equals Rg·Ty²/dE. -/
theorem deriv_temperature_bound_wrt_log_acid (dE Rg Bq y Ty : ℝ) (hdE : 0 < dE) (hRg : 0 < Rg) (hBq : 0 < Bq) (hy : 0 < y)
    (hne : Rg * log (Bq / y) ≠ 0) (eTy : Ty = dE / (Rg * log (Bq / y))) :
    y * deriv (fun y ↦ dE / (Rg * log (Bq / y))) y = Rg * Ty ^ 2 / dE := by
  subst eTy
  have hder : HasDerivAt (fun y ↦ dE / (Rg * log (Bq / y))) _ y :=
    (hasDerivAt_const _ dE).fun_div ((((hasDerivAt_const _ Bq).fun_div (hasDerivAt_id' _) (by positivity)).log (by positivity)).const_mul Rg) hne
  rw [hder.deriv]
  field_simp
  ring

end DarkDeprotectionAndTheUpperBake
